import Mathlib

/-!
# Depletion layer of a ferroelectric Schottky diode

A diode consists of a metal, an uncharged dielectric layer (thickness dᵢ, relative permittivity εᵢ) and a uniformly doped n-type ferroelectric film (relative permittivity ε, ionised donor density N), treated in the depletion approximation. The film's polarisation is sP, pointing away from the metal for s=+1 and towards it for s=−1.

Here x is the distance into the film, w the depletion width, n=eN the donor charge density, p=P the polarisation for s=+1, ef=ε₀ε the film's permittivity, and lam=εdᵢ/εᵢ the film thickness with the same capacitance as the dielectric layer. The width solves (n/ef)(w²/2 + lam·w) = U, with the effective voltage U = (Φ₀−ξ)/e − V + sPdᵢ/(ε₀εᵢ). Φ₀ is the barrier at zero dielectric field, ξ the conduction-band edge's height above the neutral film's Fermi level, and V the forward voltage.
-/

open Real

namespace DepletionLayerOfAFerroelectricSchottky

/-- The displacement D(x) = p − n(w − x) in the depleted layer has the derivative dD/dx = n, the donor charge density, as Gauss's law requires. -/
theorem depletion_displacement_satisfies_gauss_law (x w n p : ℝ) (hx : 0 < x) (hw : 0 < w) (hn : 0 < n) (hp : 0 < p) :
    deriv (fun x ↦ p - n * (w - x)) x = n := by
  have hder : HasDerivAt (fun x ↦ p - n * (w - x)) _ x :=
    (((hasDerivAt_id' _).const_sub w).const_mul n).const_sub p
  rw [hder.deriv]
  ring

/-- For U > 0, the derivative of the depletion width w = √(lam² + 2·ef·U/n) − lam with respect to the effective voltage U is ef/(n·√(lam² + 2·ef·U/n)). -/
theorem depletion_width_derivative_wrt_effective_voltage (n ef lam U : ℝ) (hn : 0 < n) (hef : 0 < ef) (hlam : 0 < lam) (hU : 0 < U) :
    deriv (fun U ↦ √(lam ^ 2 + 2 * ef * U / n) - lam) U = ef / (n * √(lam ^ 2 + 2 * ef * U / n)) := by
  have hder : HasDerivAt (fun U ↦ √(lam ^ 2 + 2 * ef * U / n) - lam) _ U :=
    (((((hasDerivAt_id' _).const_mul (2 * ef)).div_const n).const_add (lam ^ 2)).sqrt (by positivity)).sub_const lam
  rw [hder.deriv]
  ring

end DepletionLayerOfAFerroelectricSchottky
